import Mathlib

/-!
# Spin and charge modes of the repulsive Hubbard chain

The Hubbard chain has hopping ts, on-site repulsion Us, lattice spacing d and n fermions per site (0 < n < 1); ħ = 1. At weak coupling it is bosonised: v is the Fermi velocity, y = Us·d/(πv) the bare coupling, and p = ∂ₓφ_ρ, q = ∂ₓφ_σ the charge and spin field gradients, so ∂ₓφ↑ = (p + q)/√2 and ∂ₓφ↓ = (p − q)/√2. The Gaussian spin action is ∫(∇φ_σ)²/(2πK), with K the spin Luttinger parameter; r is the distance in the space–imaginary-time plane, a the short-distance cutoff, and l the logarithm of the factor by which the cutoff is raised. At strong coupling, the leading-order velocities are taken as given: u_ρ = 2·ts·d·sin(πn) for charge and u_σ = πJd/(2n) for spin, with exchange J = (4ts²/Us)[n − sin(2πn)/(2π)].
-/

open Real

namespace SpinAndChargeModesOfThe

/-- For positive gradients p and q, the φ-gradient part of the kinetic energy density of both spin species plus the forward scattering of strength πvy equals [v(1 + y)p² + v(1 − y)q²]/(2π), with no term mixing charge and spin. -/
theorem gradient_energy_splits_into_charge_and_spin (v p q y : ℝ) (hv : 0 < v) (hp : 0 < p) (hq : 0 < q) (hy : 0 < y) :
    v / (2 * π) * (((p + q) / √2) ^ 2 + ((p - q) / √2) ^ 2) + π * v * y / π ^ 2 * ((p + q) / √2) * ((p - q) / √2) = (v * (1 + y) * p ^ 2 + v * (1 - y) * q ^ 2) / (2 * π) := by
  field_simp
  rw [Real.sq_sqrt (by positivity)]
  ring

/-- For the logarithmic propagator G(r) = −(K/2) ln(r/a), the flux of −∇G/(πK) through a circle of any radius r > 0, namely −2πr·G′(r)/(πK), equals 1. -/
theorem logarithmic_spin_propagator_has_unit_flux (K a r : ℝ) (hK : 0 < K) (ha : 0 < a) (hr : 0 < r) :
    (-(1 / (π * K))) * 2 * π * r * deriv (fun r ↦ (-K) * log (r / a) / 2) r = 1 := by
  have hder : HasDerivAt (fun r ↦ (-K) * log (r / a) / 2) _ r :=
    ((((hasDerivAt_id' _).div_const a).log (by positivity)).const_mul (-K)).div_const 2
  rw [hder.deriv]
  field_simp

/-- For y > 0 and l > 0, the running coupling y/(1 + yl) satisfies the flow equation: its derivative with respect to l is minus its square. -/
theorem running_coupling_solves_flow_equation (l y : ℝ) (hl : 0 < l) (hy : 0 < y) :
    deriv (fun l ↦ y / (1 + y * l)) l = -(y / (1 + y * l)) ^ 2 := by
  have hder : HasDerivAt (fun l ↦ y / (1 + y * l)) _ l :=
    (hasDerivAt_const _ y).fun_div (((hasDerivAt_id' _).const_mul y).const_add 1) (by positivity)
  rw [hder.deriv]
  field_simp
  ring

/-- For sin(πn) ≠ 0, the ratio u_σ/u_ρ of the strong-coupling velocities, with the spacing d cancelled, equals π·ts·[1 − sin(2πn)/(2πn)]/(Us·sin(πn)). -/
theorem strong_coupling_spin_to_charge_velocity_ratio (ts Us n : ℝ) (hts : 0 < ts) (hUs : 0 < Us) (hn : 0 < n) (hne : 2 * ts * sin (π * n) ≠ 0)
    (hne1 : Us * sin (π * n) ≠ 0) :
    π / (2 * n) * (4 * ts ^ 2 / Us) * (n - sin (2 * π * n) / (2 * π)) / (2 * ts * sin (π * n)) = π * ts * (1 - sin (2 * π * n) / (2 * π * n)) / (Us * sin (π * n)) := by
  field_simp
  ring

end SpinAndChargeModesOfThe
